import Mathlib

/-!
# Correlation factor and diffusivity of a dopant–vacancy pair in the diamond lattice

A dopant–vacancy pair in the diamond lattice (antimony in germanium) moves by memoryless jumps. The dopant exchanges with a first-neighbour vacancy at rate kx. With −u the mean cosine between successive dopant jumps, the correlation factor is f = (1−u)/(1+u) and the pair diffusivity is D = (a²/32)·p₁·kx·f, where a is the lattice constant and p₁ the fraction of time the vacancy spends in the first shell. The vacancy, confined to three shells, changes first-neighbour site via the third shell with effective reorientation rate gg, giving u = kx/(kx+gg). A wrong model, borrowed from the fcc lattice, lets it jump directly to each of the three other first-neighbour sites at rate kr, although the diamond lattice has no such jump. That model has p₁ = 1, reorientation rate gw = 4·kr and diffusivity D_W. All four rates are positive.
-/

open Real

namespace CorrelationFactorAndDiffusivityOfA

/-- The value u = kx/(kx + 4·kr) satisfies (kx + 3·kr)·u = kx − kr·u, the first-step equation of the model with direct jumps between first-neighbour sites. -/
theorem direct_jump_model_solves_first_step_equation (kx kr : ℝ) (hkx : 0 < kx) (hkr : 0 < kr) :
    (kx + 3 * kr) * kx / (kx + 4 * kr) = kx - kr * kx / (kx + 4 * kr) := by
  field_simp
  ring

/-- For u = kx/(kx + gg), the correlation factor (1 − u)/(1 + u) equals gg/(2·kx + gg). -/
theorem correlation_factor_in_terms_of_rates (kx gg : ℝ) (hkx : 0 < kx) (hgg : 0 < gg) :
    (1 - kx / (kx + gg)) / (1 + kx / (kx + gg)) = gg / (2 * kx + gg) := by
  field_simp
  ring

/-- The rate kx·f = kx·gg/(2·kx + gg) in the pair diffusivity equals 1/(1/kx + 2/gg). -/
theorem exchange_and_reorientation_combine_in_series (kx gg : ℝ) (hkx : 0 < kx) (hgg : 0 < gg) :
    kx * gg / (2 * kx + gg) = 1 / (1 / kx + 2 / gg) := by
  field_simp
  ring

/-- The factor (2·kx + gg)/(2·kx + gw) of the ratio D_W/D has the derivative 2·(gw − gg)/(2·kx + gw)² with respect to the exchange rate kx, at fixed gg and gw. -/
theorem deriv_of_diffusivity_ratio_factor_wrt_exchange_rate (kx gg gw : ℝ) (hkx : 0 < kx) (hgg : 0 < gg) (hgw : 0 < gw) :
    deriv (fun kx ↦ (2 * kx + gg) / (2 * kx + gw)) kx = 2 * (gw - gg) / (2 * kx + gw) ^ 2 := by
  have hder : HasDerivAt (fun kx ↦ (2 * kx + gg) / (2 * kx + gw)) _ kx :=
    (((hasDerivAt_id' _).const_mul 2).add_const gg).fun_div (((hasDerivAt_id' _).const_mul 2).add_const gw) (by positivity)
  rw [hder.deriv]
  ring

end CorrelationFactorAndDiffusivityOfA
